import Mathlib

/-!
# Bending strain in a film on a substrate

A film bonded to a substrate is bent by end couples into part of a circular cylinder, with the film outside. The flat stack is stress-free, and both layers are homogeneous, isotropic and linearly elastic. Normals to the faces stay straight and normal, the width is kept, the stress along the thickness is zero, and strains are small. No net force acts on the ends and no load on the faces. Tensile strain is positive.

ds is the substrate thickness, h the film thickness divided by ds, and c the plane-strain modulus of the film divided by that of the substrate. rad is the radius of the neutral plane, where the bending strain vanishes, and bf is the height of this plane above the free face of the substrate. Sf is the strain factor (1 + 2h + c·h²)/((1 + h)(1 + c·h)).
-/

open Real

namespace BendingStrainInAFilmOn

/-- The strain at the free face of the film, written as its distance from the neutral plane divided by rad, equals the total thickness divided by 2·rad, times Sf. -/
theorem film_surface_strain_eq_half_thickness_over_radius_mul_factor (ds h c rad Sf bf : ℝ) (hds : 0 < ds) (hh : 0 < h) (hc : 0 < c) (hrad : 0 < rad)
    (eSf : Sf = (1 + 2 * h + c * h ^ 2) / ((1 + h) * (1 + c * h)))
    (ebf : bf = ds * (1 + 2 * c * h + c * h ^ 2) / (2 * (1 + c * h))) :
    (ds * (1 + h) - bf) / rad = (ds * h + ds) / (2 * rad) * Sf := by
  subst ebf eSf
  field_simp
  ring

/-- The strain factor Sf equals 1 minus the fraction (c − 1)·h/((1 + h)(1 + c·h)). -/
theorem strain_factor_eq_one_sub_fraction (h c Sf : ℝ) (hh : 0 < h) (hc : 0 < c)
    (eSf : Sf = (1 + 2 * h + c * h ^ 2) / ((1 + h) * (1 + c * h))) :
    Sf = 1 - (c - 1) * h / ((1 + h) * (1 + c * h)) := by
  subst eSf
  field_simp
  ring

/-- When the thickness ratio h is 1/√c, the strain factor equals 2/(1 + √c). -/
theorem strain_factor_at_thickness_ratio_one_div_sqrt_modulus_ratio (c : ℝ) (hc : 0 < c) :
    (1 + 2 * (1 / √c) + c * (1 / √c) ^ 2) / ((1 + 1 / √c) * (1 + c * (1 / √c))) = 2 / (1 + √c) := by
  grind

/-- The strain at the interface, written as its signed distance from the neutral plane divided by rad, equals ds/(2·rad) times (1 − c·h²)/(1 + c·h). -/
theorem interface_strain_eq (ds h c rad bf : ℝ) (hds : 0 < ds) (hh : 0 < h) (hc : 0 < c) (hrad : 0 < rad)
    (ebf : bf = ds * (1 + 2 * c * h + c * h ^ 2) / (2 * (1 + c * h))) :
    (ds - bf) / rad = ds / (2 * rad) * (1 - c * h ^ 2) / (1 + c * h) := by
  subst ebf
  field_simp
  ring

/-- The distance from the neutral plane to the free face of the film, in units of ds/2, is (1 + 2h + c·h²)/(1 + c·h). Its derivative with respect to h at fixed c is ((1 + c·h)² + 1 − c)/(1 + c·h)². -/
theorem deriv_scaled_surface_distance_wrt_thickness_ratio (h c : ℝ) (hh : 0 < h) (hc : 0 < c) :
    deriv (fun h ↦ (1 + 2 * h + c * h ^ 2) / (1 + c * h)) h = ((1 + c * h) ^ 2 + 1 - c) / (1 + c * h) ^ 2 := by
  have hder : HasDerivAt (fun h ↦ (1 + 2 * h + c * h ^ 2) / (1 + c * h)) _ h :=
    ((((hasDerivAt_id' _).const_mul 2).const_add 1).fun_add (((hasDerivAt_id' _).fun_pow 2).const_mul c)).fun_div (((hasDerivAt_id' _).const_mul c).const_add 1) (by positivity)
  rw [hder.deriv]
  ring

end BendingStrainInAFilmOn
